import Mathlib

/-!
# Critical gap for cavitation between hydrophobic discs

Two parallel coaxial discs of radius a, a gap D apart, lie in a liquid reservoir. The gap holds liquid (wet) or vapour bounded by a cylindrical edge (dry). pv is the vapour pressure, dp the liquid pressure minus pv, g the liquid–vapour tension, gsl the solid–liquid tension and th the contact angle through the liquid (obtuse for hydrophobic faces). Young's equation gives the solid–vapour tension gsl + g·cos(th). The grand potentials OmWet and OmDry sum −pressure × volume for bulk phases (total fluid volume Vt), tension × area for interfaces, and Om0 for the solids with their backs and sides. dOm is the closed form of their difference, and DcS = −2g·cos(th)/(dp + 2g/a) is the critical gap. Reversibly opening a coaxial cylindrical cavity of radius r takes the work W(r) = πr²D·dp + 2πrDg + 2πr²g·cos(th).
-/

open Real

namespace CriticalGapForCavitationBetweenHydrophobic

/-- The grand potential of the dry state minus that of the wet state equals πa²[D(dp + 2g/a) + 2g·cos(th)]. -/
theorem dry_minus_wet_grand_potential (a D g dp pv Vt gsl Om0 th OmDry OmWet dOm : ℝ) (ha : 0 < a) (hD : 0 < D) (hg : 0 < g)
    (hdp : 0 < dp) (hpv : 0 < pv) (hVt : 0 < Vt) (hgsl : 0 < gsl) (hOm0 : 0 < Om0)
    (hth : 0 < th)
    (eOmDry : OmDry = (-(pv + dp)) * (Vt - π * a ^ 2 * D) - pv * π * a ^ 2 * D + 2 * π * a ^ 2 * (gsl + g * cos th) + 2 * π * a * D * g + Om0)
    (eOmWet : OmWet = (-(pv + dp)) * Vt + 2 * π * a ^ 2 * gsl + Om0)
    (edOm : dOm = π * a ^ 2 * (D * (dp + 2 * g / a) + 2 * g * cos th)) :
    OmDry - OmWet = dOm := by
  subst edOm eOmWet eOmDry
  field_simp
  ring

/-- At the gap D = DcS, the grand potential of the dry state equals that of the wet state. -/
theorem grand_potentials_equal_at_critical_gap (a g dp pv Vt gsl Om0 th DcS OmWet : ℝ) (ha : 0 < a) (hg : 0 < g) (hdp : 0 < dp)
    (hpv : 0 < pv) (hVt : 0 < Vt) (hgsl : 0 < gsl) (hOm0 : 0 < Om0) (hth : 0 < th)
    (eDcS : DcS = (-2) * g * cos th / (dp + 2 * g / a))
    (eOmWet : OmWet = (-(pv + dp)) * Vt + 2 * π * a ^ 2 * gsl + Om0) :
    (-(pv + dp)) * (Vt - π * a ^ 2 * DcS) - pv * π * a ^ 2 * DcS + 2 * π * a ^ 2 * (gsl + g * cos th) + 2 * π * a * DcS * g + Om0 = OmWet := by
  subst eOmWet eDcS
  field_simp
  ring

/-- At the critical gap, the work W(r) of opening a cylindrical cavity of radius r reduces to the parabola 2πg·DcS·r(1 − r/a). -/
theorem cavity_work_parabolic_at_critical_gap (a r g dp th DcS : ℝ) (ha : 0 < a) (hr : 0 < r) (hg : 0 < g) (hdp : 0 < dp)
    (hth : 0 < th) (eDcS : DcS = (-2) * g * cos th / (dp + 2 * g / a)) :
    π * r ^ 2 * DcS * dp + 2 * π * r * DcS * g + 2 * π * r ^ 2 * g * cos th = 2 * π * g * DcS * r * (1 - r / a) := by
  subst eDcS
  field_simp
  ring

/-- At the critical gap, the work of opening a cylindrical cavity to half the disc radius is W(a/2) = πg·a·DcS/2. -/
theorem cavity_work_at_half_radius_and_critical_gap (a g dp th DcS : ℝ) (ha : 0 < a) (hg : 0 < g) (hdp : 0 < dp) (hth : 0 < th)
    (eDcS : DcS = (-2) * g * cos th / (dp + 2 * g / a)) :
    π * (a / 2) ^ 2 * ((-2) * g * cos th / (dp + 2 * g / a)) * dp + 2 * π * (a / 2) * ((-2) * g * cos th / (dp + 2 * g / a)) * g + 2 * π * (a / 2) ^ 2 * g * cos th = π * g * a * DcS / 2 := by
  subst eDcS
  field_simp
  ring

/-- For cos(th) ≠ 0, the reciprocal of the critical gap is the sum of the reciprocals of the pressure-limited gap −2g·cos(th)/dp and the size-limited gap −a·cos(th). -/
theorem reciprocal_critical_gap_splits_into_pressure_and_size_terms (a g dp th DcS : ℝ) (ha : 0 < a) (hg : 0 < g) (hdp : 0 < dp) (hth : 0 < th)
    (hne : DcS ≠ 0) (hne1 : (-2) * g * cos th ≠ 0) (hne2 : (-a) * cos th ≠ 0)
    (eDcS : DcS = (-2) * g * cos th / (dp + 2 * g / a)) :
    1 / DcS = dp / ((-2) * g * cos th) + 1 / ((-a) * cos th) := by
  subst eDcS
  field_simp
  ring

/-- The derivative of the dry-minus-wet grand potential with respect to the gap D, which is the attractive force between the discs in the dry state, equals πa²·dp + 2πag, independent of D. -/
theorem dry_state_attraction_independent_of_gap (a D g dp pv Vt gsl Om0 th : ℝ) (ha : 0 < a) (hD : 0 < D) (hg : 0 < g) (hdp : 0 < dp)
    (hpv : 0 < pv) (hVt : 0 < Vt) (hgsl : 0 < gsl) (hOm0 : 0 < Om0) (hth : 0 < th) :
    deriv (fun D ↦ (-(pv + dp)) * (Vt - π * a ^ 2 * D) - pv * π * a ^ 2 * D + 2 * π * a ^ 2 * (gsl + g * cos th) + 2 * π * a * D * g + Om0 - ((-(pv + dp)) * Vt + 2 * π * a ^ 2 * gsl + Om0)) D = π * a ^ 2 * dp + 2 * π * a * g := by
  have hder : HasDerivAt (fun D ↦ (-(pv + dp)) * (Vt - π * a ^ 2 * D) - pv * π * a ^ 2 * D + 2 * π * a ^ 2 * (gsl + g * cos th) + 2 * π * a * D * g + Om0 - ((-(pv + dp)) * Vt + 2 * π * a ^ 2 * gsl + Om0)) _ D :=
    ((((((((hasDerivAt_id' _).const_mul (π * a ^ 2)).const_sub Vt).const_mul (-(pv + dp))).fun_sub ((hasDerivAt_id' _).const_mul (pv * π * a ^ 2))).add_const (2 * π * a ^ 2 * (gsl + g * cos th))).fun_add (((hasDerivAt_id' _).const_mul (2 * π * a)).mul_const g)).add_const Om0).sub_const ((-(pv + dp)) * Vt + 2 * π * a ^ 2 * gsl + Om0)
  rw [hder.deriv]
  ring

/-- The attractive force πa²·dp + 2πag times the critical gap, which is the work of separating the discs from contact to DcS in the dry state, equals −2πa²g·cos(th). -/
theorem work_of_separation_to_critical_gap (a g dp th DcS : ℝ) (ha : 0 < a) (hg : 0 < g) (hdp : 0 < dp) (hth : 0 < th)
    (eDcS : DcS = (-2) * g * cos th / (dp + 2 * g / a)) :
    (π * a ^ 2 * dp + 2 * π * a * g) * DcS = (-2) * π * a ^ 2 * g * cos th := by
  subst eDcS
  field_simp

/-- Raising the overpressure from dp to 2dp + 2g/a, at fixed disc radius, surface tension and contact angle, halves the critical gap. -/
theorem overpressure_that_halves_critical_gap (a g dp th DcS : ℝ) (ha : 0 < a) (hg : 0 < g) (hdp : 0 < dp) (hth : 0 < th)
    (eDcS : DcS = (-2) * g * cos th / (dp + 2 * g / a)) :
    (-2) * g * cos th / (2 * dp + 2 * g / a + 2 * g / a) = DcS / 2 := by
  subst eDcS
  field_simp
  ring

end CriticalGapForCavitationBetweenHydrophobic
